import Mathlib

/-!
# Displacement charge of a pulsed electrode with a plasma sheath

An electrode in a plasma at zero potential is switched periodically between the potentials −v0 (off) and −v1 (on). The sheath thickness relaxes exponentially towards p during the off-time and towards q during the on-time. Its deviation from these values shrinks by the factor b over the off-time and a over the on-time. In the repeating state, the thickness at the start of the on-time is Xsol = (p(1 − b) + q·b(1 − a))/(1 − a·b).

The sheath capacitance is k1 at the start of the on-time and k2 at its end, and it stays fixed during each switching step. The constant stray capacitance is kp. The electrode carries the charge −S, where S is the sum of sheath and stray capacitance times the magnitude of the electrode potential. Displacement charges are changes in S, positive from the electrode into its lead.
-/

open Real

namespace DisplacementChargeOfAPulsedElectrode

/-- In the repeating state, the sheath thickness at the start of the on-time minus its off-time relaxation value p equals b(1 − a)(q − p)/(1 − a·b). -/
theorem sheath_thickness_offset_at_on_time_start (a b p q Xsol : ℝ) (ha : 0 < a) (hb : 0 < b) (hp : 0 < p) (hq : 0 < q)
    (hne : 1 - a * b ≠ 0) (eXsol : Xsol = (p * (1 - b) + q * b * (1 - a)) / (1 - a * b)) :
    Xsol - p = b * (1 - a) * (q - p) / (1 - a * b) := by
  subst eXsol
  grind

/-- The displacement charges of switch-on, of the sheath change during the on-time, of switch-off and of the sheath change during the off-time add up to zero. -/
theorem displacement_charges_sum_to_zero_over_period (k1 k2 kp v0 v1 : ℝ) (hk1 : 0 < k1) (hk2 : 0 < k2) (hkp : 0 < kp) (hv0 : 0 < v0)
    (hv1 : 0 < v1) :
    (k1 + kp) * (v1 - v0) + v1 * (k2 - k1) - (k2 + kp) * (v1 - v0) + v0 * (k1 - k2) = 0 := by
  ring

end DisplacementChargeOfAPulsedElectrode
